import Mathlib

/-!
# Exponents in the thermal kernel of the harmonic oscillator

A harmonic oscillator of mass m and angular frequency ω has, in units of ħω, the Hamiltonian h = −½∂²/∂q² + ½q², with position measured in units of √(ħ/mω). Its thermal kernel is the kernel of exp(−uh), where u = ħω/(k_B T), between the positions q and q′ (written qp).

Written as a sum over eigenstates, the kernel is √z times a power series in z = exp(−u). Fourier integrals for the Hermite polynomials and two Gaussian integrations turn this series into a prefactor times an exponential with exponent (q′² − q²)/2 − (q′ − zq)²/(1 − z²).

In the path integral, u is divided into slices of length ep, and the action of one slice contains the potential term ep·(q² + q′²)/4. Qc is the midpoint (q + q′)/2 of the slice's end points, and wstep is their scaled separation (q − q′)/√ep.
-/

open Real

namespace ExponentsInTheThermalKernelOf

/-- For z > 0 with z² ≠ 1, the exponent (q′² − q²)/2 − (q′ − zq)²/(1 − z²) equals −[(1 + z²)(q² + q′²) − 4zqq′]/[2(1 − z²)], which is symmetric in q and q′. -/
theorem mehler_exponent_symmetric_form (q qp z : ℝ) (hz : 0 < z) (hne : 1 - z ^ 2 ≠ 0) (hne1 : 2 * (1 - z ^ 2) ≠ 0) :
    (qp ^ 2 - q ^ 2) / 2 - (qp - z * q) ^ 2 / (1 - z ^ 2) = (-((1 + z ^ 2) * (q ^ 2 + qp ^ 2) - 4 * z * q * qp)) / (2 * (1 - z ^ 2)) := by
  field_simp
  ring

/-- For a slice of length ep > 0 with end points Qc ± wstep·√ep/2, the potential term of the action equals the midpoint value ep·Qc²/2 plus ep²·wstep²/8. -/
theorem slice_potential_term_in_midpoint_and_separation (Qc ep wstep : ℝ) (hep : 0 < ep) :
    ep * ((Qc + wstep * √ep / 2) ^ 2 + (Qc - wstep * √ep / 2) ^ 2) / 4 = ep * Qc ^ 2 / 2 + ep ^ 2 * wstep ^ 2 / 8 := by
  grind

end ExponentsInTheThermalKernelOf
